import Mathlib

/-!
# Breakdown voltage and resistance of a uniform punch-through drift layer

A uniformly doped n-type drift layer of a Schottky diode lies between the contact and a heavily doped substrate that takes up no voltage. In reverse bias the layer is fully depleted and contains only the charge of its ionised donors. Breakdown occurs when the field at the contact reaches a fixed critical value G. The permittivity is e1, the donor charge density (elementary charge times donor density) is n1, and the layer thickness is w1. The field would fall from G to zero over the full depletion width e1·G/n1.

For a prescribed breakdown voltage V, d = w1·G/V − 1 is the relative excess of the thickness over V/G. The forward resistance times area is then (1 + d)³/(2d) in units of V²/(e1·μ·G³), where μ is the constant electron mobility and the doping is the highest that still blocks V.
-/

open Real

namespace BreakdownVoltageAndResistanceOfA

/-- The punch-through breakdown voltage G·w1 − n1·w1²/(2·e1), divided by the breakdown voltage e1·G²/(2·n1) of a thick layer with the same doping, equals η·(2 − η). Here η = w1·n1/(e1·G) is the layer thickness divided by the full depletion width. -/
theorem punch_through_to_thick_layer_voltage_ratio (G e1 n1 w1 : ℝ) (hG : 0 < G) (he1 : 0 < e1) (hn1 : 0 < n1) (hw1 : 0 < w1) :
    (G * w1 - n1 * w1 ^ 2 / (2 * e1)) / (e1 * G ^ 2 / (2 * n1)) = w1 * n1 / (e1 * G) * (2 - w1 * n1 / (e1 * G)) := by
  field_simp

/-- The scaled resistance (1 + d)³/(2d) of the punch-through layer is exactly the sum 1/(2d) + 3/2 + 3d/2 + d²/2. -/
theorem punch_through_resistance_expansion (d : ℝ) (hd : 0 < d) :
    (1 + d) ^ 3 / (2 * d) = 1 / (2 * d) + 3 / 2 + 3 * d / 2 + d ^ 2 / 2 := by
  field_simp
  ring

/-- For a layer whose thickness is two thirds of the full depletion width, the relative change of the punch-through breakdown voltage per small relative change of thickness is 1/2, at fixed doping and critical field. -/
theorem thickness_sensitivity_at_two_thirds_depletion_width (G e1 n1 : ℝ) (hG : 0 < G) (he1 : 0 < e1) (hn1 : 0 < n1)
    (hne : G * (2 * e1 * G / (3 * n1)) - n1 * (2 * e1 * G / (3 * n1)) ^ 2 / (2 * e1) ≠ 0) :
    2 * e1 * G / (3 * n1) * deriv (fun w1 ↦ G * w1 - n1 * w1 ^ 2 / (2 * e1)) (2 * e1 * G / (3 * n1)) / (G * (2 * e1 * G / (3 * n1)) - n1 * (2 * e1 * G / (3 * n1)) ^ 2 / (2 * e1)) = 1 / 2 := by
  have hder : HasDerivAt (fun w1 ↦ G * w1 - n1 * w1 ^ 2 / (2 * e1)) _ (2 * e1 * G / (3 * n1)) :=
    ((hasDerivAt_id' _).const_mul G).fun_sub ((((hasDerivAt_id' _).fun_pow 2).const_mul n1).div_const (2 * e1))
  rw [hder.deriv]
  grind

end BreakdownVoltageAndResistanceOfA
